import Mathlib

/-!
# Thermal turning point of exothermic resist ashing

A plasma oxidises an organic film on a wafer of uniform temperature T. The removal rate is R = R₀ exp(−E/(kB·T)), with constant R₀, activation energy E > 0 and Boltzmann's constant kB. Per unit area, the reaction supplies heat at the rate qR and cooling removes h(T − Tc), with q, h and the cooling temperature Tc constant.

In the theorems, x is T, A = E/kB, ep = kB·Tc/E, and th = (T − Tc)E/(kB·Tc²) is the scaled excess temperature, so T = Tc(1 + ep·th). Steady states satisfy Ψ(th) = ψ, where Ψ(th) = th·exp(−th/(1 + ep·th)) and ψ = qR(Tc)E/(h·kB·Tc²) is the heating parameter. The slope dΨ/dth has numerator (1 + ep·th)² − th and a positive denominator. For ep < 1/4, the cool steady states end at a turning point T*, where ψ = u²·exp(−u) with u = T*/Tc.
-/

open Real

namespace ThermalTurningPointOfExothermicResist

/-- For positive A and positive temperature x, the derivative of the Arrhenius factor exp(−A/x) with respect to x is the factor itself times A/x². -/
theorem arrhenius_factor_temperature_derivative (x A : ℝ) (hx : 0 < x) (hA : 0 < A) :
    deriv (fun x ↦ exp ((-A) / x)) x = exp ((-A) / x) * A / x ^ 2 := by
  have hder : HasDerivAt (fun x ↦ exp ((-A) / x)) _ x :=
    ((hasDerivAt_const _ (-A)).fun_div (hasDerivAt_id' _) (by positivity)).exp
  rw [hder.deriv]
  ring

/-- For positive ep and th, the difference of Arrhenius exponents E/(kB·Tc) − E/(kB·T), written in scaled variables as 1/ep − 1/(ep·(1 + ep·th)), equals th/(1 + ep·th). -/
theorem arrhenius_exponent_difference_in_scaled_variables (th ep : ℝ) (hth : 0 < th) (hep : 0 < ep) :
    1 / ep - 1 / (ep * (1 + ep * th)) = th / (1 + ep * th) := by
  field_simp
  ring

/-- The numerator (1 + ep·th)² − th of the slope of the steady-state curve Ψ equals the quadratic ep²·th² − (1 − 2·ep)·th + 1. -/
theorem steady_state_slope_numerator_eq_quadratic (th ep : ℝ) (hth : 0 < th) (hep : 0 < ep) :
    (1 + ep * th) ^ 2 - th = ep ^ 2 * th ^ 2 - (1 - 2 * ep) * th + 1 := by
  ring

/-- For positive u, the derivative of the critical heating parameter u²·exp(−u) with respect to the temperature ratio u is u·(2 − u)·exp(−u). -/
theorem critical_heating_parameter_derivative (u : ℝ) (hu : 0 < u) :
    deriv (fun u ↦ u ^ 2 * exp (-u)) u = u * (2 - u) * exp (-u) := by
  have hder : HasDerivAt (fun u ↦ u ^ 2 * exp (-u)) _ u :=
    ((hasDerivAt_id' _).fun_pow 2).fun_mul (hasDerivAt_id' _).fun_neg.exp
  rw [hder.deriv]
  ring

end ThermalTurningPointOfExothermicResist
